import Mathlib

/-!
# Gain Saturation in a Single-Pass Pulse Amplifier

A plane, uniform light pulse makes one pass through a laser amplifier that has been pumped beforehand. While the pulse passes, there is no pumping, relaxation or non-saturable loss, and the saturation fluence is the same along the whole amplifier. Each slice of the pulse takes energy from the medium and so lowers the gain for the slices behind it.

G is the small-signal gain, the ratio of output to input intensity for the front of the pulse. x is the input fluence that has already entered, divided by the saturation fluence. q is the gain, again output over input intensity, for the slice that enters at x. The energy balance between light and medium gives the rate equation dq/dx = −q(q − 1).
-/

open Real

namespace GainSaturationInASinglePass

/-- The gain q = 1/(1 − (1 − 1/G)e^(−x)) satisfies the rate equation dq/dx = −q(q − 1) at every x > 0 where the denominator is not zero. -/
theorem saturated_gain_satisfies_rate_equation (x G q : ℝ) (hx : 0 < x) (hG : 0 < G) (hne : 1 - (1 - 1 / G) * exp (-x) ≠ 0)
    (eq : q = 1 / (1 - (1 - 1 / G) * exp (-x))) :
    deriv (fun x ↦ 1 / (1 - (1 - 1 / G) * exp (-x))) x = (-q) * (q - 1) := by
  subst eq
  have hder : HasDerivAt (fun x ↦ 1 / (1 - (1 - 1 / G) * exp (-x))) _ x :=
    (hasDerivAt_const _ 1).fun_div (((hasDerivAt_id' _).fun_neg.exp.const_mul (1 - 1 / G)).const_sub 1) hne
  rw [hder.deriv]
  grind

/-- At x = 0, the expression 1/(1 − (1 − 1/G)e^(−x)) for the gain equals the small-signal gain G. -/
theorem saturated_gain_at_zero_fluence_eq_small_signal_gain (G : ℝ) (hG : 0 < G) (hne : 1 - (1 - 1 / G) * exp (-0) ≠ 0) :
    1 / (1 - (1 - 1 / G) * exp (-0)) = G := by
  norm_num

end GainSaturationInASinglePass
